import Mathlib

/-!
# Current and efficiency of a quantum well in terms of the reduced carrier density

A quantum well in steady state holds equal electron and hole sheet densities N, and all injected current recombines there. The rate per area is R = AN + BN² + CN³ (trap-assisted, radiative, Auger), with positive coefficients independent of N. The internal efficiency η = BN²/R peaks at N* = √(A/C).

In the theorems, uu is the reduced density u = N/N*, and Qq is Q = B/√(AC). Then η = Q/(Q + u + 1/u), and the current density divided by its value at peak efficiency is j(u) = u(1 + Qu + u²)/(Q + 2).

A change of the polarisation field is assumed to multiply A, B and C by one positive factor, leaving Q and N* unchanged. vv is the reduced density v of the changed well, compared with the original well at the same current.
-/

open Real

namespace CurrentAndEfficiencyOfAQuantum

/-- For positive u and Q, the derivative of the reduced current j(u) with respect to the reduced density u is (1 + 2Qu + 3u²)/(Q + 2). -/
theorem deriv_reduced_current (uu Qq : ℝ) (huu : 0 < uu) (hQq : 0 < Qq) :
    deriv (fun uu ↦ uu * (1 + Qq * uu + uu ^ 2) / (Qq + 2)) uu = (1 + 2 * Qq * uu + 3 * uu ^ 2) / (Qq + 2) := by
  have hder : HasDerivAt (fun uu ↦ uu * (1 + Qq * uu + uu ^ 2) / (Qq + 2)) _ uu :=
    ((hasDerivAt_id' _).fun_mul ((((hasDerivAt_id' _).const_mul Qq).const_add 1).fun_add ((hasDerivAt_id' _).fun_pow 2))).div_const (Qq + 2)
  rw [hder.deriv]
  ring

/-- For positive reduced densities u and v, the difference of the efficiency denominators at equal Q, (v + 1/v) − (u + 1/u), equals (v − u)(1 − 1/(uv)). -/
theorem efficiency_denominator_difference_factors (uu vv : ℝ) (huu : 0 < uu) (hvv : 0 < vv) :
    vv + 1 / vv - (uu + 1 / uu) = (vv - uu) * (1 - 1 / (uu * vv)) := by
  field_simp
  ring

/-- For positive u and Q, the numerator u(1 + Qu + u²) of the reduced current j(u) is divided by u⁴ when u is replaced by 1/u. -/
theorem reduced_current_numerator_at_reciprocal_density (uu Qq : ℝ) (huu : 0 < uu) (hQq : 0 < Qq) :
    1 / uu * (1 + Qq * (1 / uu) + (1 / uu) ^ 2) = uu * (1 + Qq * uu + uu ^ 2) / uu ^ 4 := by
  field_simp
  ring

end CurrentAndEfficiencyOfAQuantum
